import Mathlib

/-!
# Exchange bias and the reversal barrier of a magnetoelectric antiferromagnet

A magnetoelectric antiferromagnetic layer, such as chromia, of thickness t carries a ferromagnetic film. Its uniform Néel vector makes the angle th (θ) with the easy axis, along which the electric field E and the magnetic field Hx point. The film has magnetisation M, thickness d and direction m = ±1, and q = μ₀Md. The interface energy per area is −J m cos θ, with coupling J. With the film held at m = +1 and the antiferromagnet's other field energies neglected, the layer's energy density is u(θ) = K sin²θ − g cos θ. Here K > 0 is the anisotropy constant, g = α·E·Hx + J/t, and α cos θ is the magnetoelectric coefficient. For −2K < g < 2K, a barrier at cos θ = −g/(2K) separates the states θ = 0 and θ = π. Values of u are written using sin²θ = 1 − cos²θ.
-/

open Real

namespace ExchangeBiasAndTheReversalBarrier

/-- For positive J and q, the film's field energy and interface energy per area add up to −q (Hx − H_b) m, with the exchange bias field H_b = −J cos θ / q. -/
theorem interface_energy_acts_as_bias_field (J q th m Hx : ℝ) (hJ : 0 < J) (hq : 0 < q) :
    (-q) * Hx * m - J * m * cos th = (-q) * (Hx - (-J) * cos th / q) * m := by
  field_simp
  ring

/-- The derivative of the energy density K sin²θ − g cos θ with respect to θ is sin θ (2K cos θ + g). -/
theorem energy_density_slope (K th g : ℝ) (hK : 0 < K) :
    deriv (fun th ↦ K * (sin th) ^ 2 - g * cos th) th = sin th * (2 * K * cos th + g) := by
  have hder : HasDerivAt (fun th ↦ K * (sin th) ^ 2 - g * cos th) _ th :=
    (((hasDerivAt_id' _).sin.fun_pow 2).const_mul K).fun_sub ((hasDerivAt_id' _).cos.const_mul g)
  rw [hder.deriv]
  ring

/-- Inserting cos θ = −g/(2K), the value at the intermediate stationary point, into the energy density gives K + g²/(4K). -/
theorem energy_density_at_intermediate_stationary_point (K g : ℝ) (hK : 0 < K) :
    K * (1 - ((-g) / (2 * K)) ^ 2) - g * ((-g) / (2 * K)) = K + g ^ 2 / (4 * K) := by
  field_simp
  ring

/-- The energy density with cos θ = −g/(2K) inserted, minus its value at θ = 0, equals K (1 + g/(2K))². -/
theorem barrier_height_from_theta_zero (K g : ℝ) (hK : 0 < K) :
    K * (1 - ((-g) / (2 * K)) ^ 2) - g * ((-g) / (2 * K)) - (K * (1 - 1 ^ 2) - g * 1) = K * (1 + g / (2 * K)) ^ 2 := by
  field_simp
  ring

/-- At g = −K/2, the barrier expression K (1 + g/(2K))² equals (3/4)² K. -/
theorem barrier_height_at_g_eq_neg_half_anisotropy (K : ℝ) (hK : 0 < K) :
    K * (1 + (-K) / 2 / (2 * K)) ^ 2 = (3 / 4) ^ 2 * K := by
  field_simp
  ring

end ExchangeBiasAndTheReversalBarrier
